import Mathlib

/-!
# Free energy changes for depositing a free element or a compound MaXb from a gas

A gas at fixed temperature and pressure can deposit pure solid M, pure solid X or a compound MaXb, with a and b moles of M and X atoms per mole. The gas's chemical potentials stay constant during deposition; strain and surface energies are neglected.

Here q = RT; m1 and m2 are the chemical potentials of solid M and X; yM and yX are the activities in the gas relative to these solids; n1 and n2 are the initial moles of M and X atoms in the gas; x is the moles of solid deposited. dG is the compound's molar formation free energy from the solid elements, and w stands for its negative. The margins against depositing free M and X are u = −RT ln yM and v = −RT ln yX. Equilibrium with the compound means a·u + b·v = w. All variables except dG are assumed positive.
-/

open Real

namespace FreeEnergyChangesForDepositingA

/-- When x moles of M pass from the gas into pure solid M, the derivative of the free energy with respect to x is −RT ln yM, the margin against free M. -/
theorem free_energy_change_per_mole_of_free_element_deposited (x yM n1 m1 q : ℝ) (hx : 0 < x) (hyM : 0 < yM) (hn1 : 0 < n1) (hm1 : 0 < m1) (hq : 0 < q) :
    deriv (fun x ↦ (n1 - x) * (m1 + q * log yM) + x * m1) x = (-q) * log yM := by
  have hder : HasDerivAt (fun x ↦ (n1 - x) * (m1 + q * log yM) + x * m1) _ x :=
    (((hasDerivAt_id' _).const_sub n1).mul_const (m1 + q * log yM)).fun_add ((hasDerivAt_id' _).mul_const m1)
  rw [hder.deriv]
  ring

/-- When x moles of MaXb form from the gas, the derivative of the free energy of gas and solid with respect to x is dG − a·RT ln yM − b·RT ln yX. -/
theorem free_energy_change_per_mole_of_compound_deposited (a b x yM yX n1 n2 m1 m2 q dG : ℝ) (ha : 0 < a) (hb : 0 < b) (hx : 0 < x) (hyM : 0 < yM)
    (hyX : 0 < yX) (hn1 : 0 < n1) (hn2 : 0 < n2) (hm1 : 0 < m1) (hm2 : 0 < m2) (hq : 0 < q) :
    deriv (fun x ↦ (n1 - a * x) * (m1 + q * log yM) + (n2 - b * x) * (m2 + q * log yX) + x * (a * m1 + b * m2 + dG)) x = dG - a * q * log yM - b * q * log yX := by
  have hder : HasDerivAt (fun x ↦ (n1 - a * x) * (m1 + q * log yM) + (n2 - b * x) * (m2 + q * log yX) + x * (a * m1 + b * m2 + dG)) _ x :=
    (((((hasDerivAt_id' _).const_mul a).const_sub n1).mul_const (m1 + q * log yM)).fun_add ((((hasDerivAt_id' _).const_mul b).const_sub n2).mul_const (m2 + q * log yX))).fun_add ((hasDerivAt_id' _).mul_const (a * m1 + b * m2 + dG))
  rw [hder.deriv]
  ring

end FreeEnergyChangesForDepositingA
